import Mathlib

/-!
# Screening length in a partially ionised, compensated n-type semiconductor

An n-type semiconductor (phosphorus-doped diamond) contains neutral or singly positive donors of density N_D, singly negative acceptors of density N_A < N_D, and Boltzmann electrons of density n in equilibrium with the donors. Holes are neglected. A weak potential is screened over the length L, with L² = εkT/(e²·N_D·wS) (permittivity ε, temperature T).

Here xs = n/N_D, Ks = N_A/N_D is the compensation ratio, fS = Ks + xs the ionised donor fraction (by neutrality), yS = 1 − fS the neutral fraction, and wS = xs + fS·yS the screening density divided by N_D. The response coefficients are AS = kT·∂(ln L)/∂E_D (E_D is the donor binding energy), BS = −∂(ln L)/∂(ln N_A) and CS = −∂(ln L)/∂(ln N_D), each with the others among N_A, N_D, E_D and T fixed. Their closed forms are taken as given.
-/

open Real

namespace ScreeningLengthInAPartiallyIonised

/-- The reduced screening density wS is the sum of Ks(1 − Ks), which does not contain the electron density, and 2(1 − Ks)·xs − xs², which vanishes with it. -/
theorem screening_density_split_by_electron_density (xs Ks fS yS wS : ℝ) (hxs : 0 < xs) (hKs : 0 < Ks) (efS : fS = Ks + xs)
    (eyS : yS = 1 - fS) (ewS : wS = xs + fS * yS) :
    wS = Ks * (1 - Ks) + 2 * (1 - Ks) * xs - xs ^ 2 := by
  subst ewS eyS efS
  ring

/-- The reduced screening density equals one minus the compensation ratio minus the square of the neutral donor fraction. -/
theorem screening_density_in_terms_of_neutral_fraction (xs Ks fS yS wS : ℝ) (hxs : 0 < xs) (hKs : 0 < Ks) (efS : fS = Ks + xs)
    (eyS : yS = 1 - fS) (ewS : wS = xs + fS * yS) :
    wS = 1 - Ks - yS ^ 2 := by
  subst ewS eyS efS
  ring

/-- With the closed forms of the binding-energy coefficient AS and the acceptor coefficient BS, the combination 1/2 − AS − BS equals the closed form of the donor coefficient, CS = fS·((1 + yS)·xs + fS²·yS)/(2·wS²). -/
theorem donor_coefficient_eq_half_minus_binding_and_acceptor_coefficients (xs Ks fS yS wS AS BS CS : ℝ) (hxs : 0 < xs) (hKs : 0 < Ks) (hne : wS ^ 2 ≠ 0)
    (hne1 : 2 * wS ^ 2 ≠ 0) (efS : fS = Ks + xs) (eyS : yS = 1 - fS)
    (ewS : wS = xs + fS * yS) (eAS : AS = xs * fS * yS ^ 2 / wS ^ 2)
    (eBS : BS = Ks * (2 * fS * yS ^ 2 - wS) / (2 * wS ^ 2))
    (eCS : CS = fS * ((1 + yS) * xs + fS ^ 2 * yS) / (2 * wS ^ 2)) :
    1 / 2 - AS - BS = CS := by
  subst eCS eBS eAS ewS eyS efS
  grind

/-- For a positive compensation ratio Ks ≠ 1, the closed form of the acceptor coefficient BS, evaluated at xs = 0, equals (1 − 2Ks)/(2(1 − Ks)). -/
theorem acceptor_coefficient_at_zero_electron_density (Ks : ℝ) (hKs : 0 < Ks) (hne : 2 * (0 + (Ks + 0) * (1 - (Ks + 0))) ^ 2 ≠ 0)
    (hne1 : 2 * (1 - Ks) ≠ 0) :
    Ks * (2 * (Ks + 0) * (1 - (Ks + 0)) ^ 2 - (0 + (Ks + 0) * (1 - (Ks + 0)))) / (2 * (0 + (Ks + 0) * (1 - (Ks + 0))) ^ 2) = (1 - 2 * Ks) / (2 * (1 - Ks)) := by
  grind

/-- For a positive compensation ratio Ks ≠ 1, the closed form of the donor coefficient CS, evaluated at xs = 0, equals Ks/(2(1 − Ks)). -/
theorem donor_coefficient_at_zero_electron_density (Ks : ℝ) (hKs : 0 < Ks) (hne : 2 * (0 + (Ks + 0) * (1 - (Ks + 0))) ^ 2 ≠ 0)
    (hne1 : 2 * (1 - Ks) ≠ 0) :
    (Ks + 0) * ((1 + (1 - (Ks + 0))) * 0 + (Ks + 0) ^ 2 * (1 - (Ks + 0))) / (2 * (0 + (Ks + 0) * (1 - (Ks + 0))) ^ 2) = Ks / (2 * (1 - Ks)) := by
  grind

end ScreeningLengthInAPartiallyIonised
